import Mathlib

/-!
# Carrier release from a continuous band of traps after an avalanche

An avalanche in a diode at time zero leaves carriers in traps whose depths fill an energy band. The filled traps have a uniform density per unit energy within the band. Each holds one carrier and emits it independently, at a rate that is constant in time, and released carriers are not captured again.

The time since the avalanche is t > 0, u is the depth of a trap, q is the thermal energy kT, and w is the prefactor of the emission rate, the same for all depths. A trap of depth u emits at the rate w·exp(−u/q). The emission rate of the deepest traps in the band is a, that of the shallowest is b. The number of carriers released per unit time by the whole band is proportional to (exp(−a·t) − exp(−b·t))/t, with a factor constant in time.
-/

open Real

namespace CarrierReleaseFromAContinuousBand

/-- With r = w·exp(−u/q) the emission rate at depth u, the derivative of (q/t)·exp(−r·t) with respect to u is r·exp(−r·t). This is the probability per unit time that a trap of depth u, filled at time zero, emits its carrier at time t. -/
theorem deriv_depth_antiderivative_eq_emission_probability_rate (t u q w : ℝ) (ht : 0 < t) (hu : 0 < u) (hq : 0 < q) (hw : 0 < w) :
    deriv (fun u ↦ q / t * exp ((-w) * t * exp ((-u) / q))) u = w * exp ((-u) / q) * exp ((-w) * t * exp ((-u) / q)) := by
  have hder : HasDerivAt (fun u ↦ q / t * exp ((-w) * t * exp ((-u) / q))) _ u :=
    (((hasDerivAt_id' _).fun_neg.div_const q).exp.const_mul ((-w) * t)).exp.const_mul (q / t)
  rw [hder.deriv]
  field_simp

/-- Where exp(−a·t) and exp(−b·t) differ, the slope of the release rate on a double logarithmic plot against time is −1 plus t·(b·exp(−b·t) − a·exp(−a·t))/(exp(−a·t) − exp(−b·t)). -/
theorem log_log_slope_of_release_rate (a b t : ℝ) (ha : 0 < a) (hb : 0 < b) (ht : 0 < t)
    (hne : exp ((-a) * t) - exp ((-b) * t) ≠ 0) :
    t * deriv (fun t ↦ log ((exp ((-a) * t) - exp ((-b) * t)) / t)) t = (-1) + t * (b * exp ((-b) * t) - a * exp ((-a) * t)) / (exp ((-a) * t) - exp ((-b) * t)) := by
  have hder : HasDerivAt (fun t ↦ log ((exp ((-a) * t) - exp ((-b) * t)) / t)) _ t :=
    ((((hasDerivAt_id' _).const_mul (-a)).exp.fun_sub ((hasDerivAt_id' _).const_mul (-b)).exp).fun_div (hasDerivAt_id' _) (by positivity)).log (by positivity)
  rw [hder.deriv]
  grind

end CarrierReleaseFromAContinuousBand
